# Low-lying configurations shift a defect transition level by at most $kT\log\max(N_q,N_r)/(r-q)$

## How far can other configurations move the level?

Take a point defect with two charge states $q<r$, which have $N_q$ and $N_r$ configurations, both finite and at least one. At $kT>0$, each charge state has the free energy $F=-kT\log\sum_i e^{-E_i/kT}$, where $E_i$ are its configuration energies. The transition level between the two is $(F_q-F_r)/(r-q)$.

I usually keep only the lowest configuration of each charge state and put its energy in place of $F$. I believe that this changes the level by at most $kT\log\max(N_q,N_r)/(r-q)$, whatever the energies are. Can this be made rigorous, with a proof that a machine has checked? I would also like to know whether the bound is ever reached.

## The level as a boundary between stability ranges

Yes to both. Write $E_{q,i}$ and $E_{r,j}$ for the configuration energies of the two charge states, and $E^0_q$ and $E^0_r$ for their minima. Charges are measured in units of the elementary charge, and $\mu$ is the Fermi level. A charge state $q$ with free energy $F_q$ has formation energy $F_q+q\mu$; reference energies of the host and of atomic reservoirs are taken to be contained in the configuration energies.

Charge $q$ is at least as stable as charge $r$ when
$$F_q+q\mu\le F_r+r\mu .$$
Since $r-q>0$, this is the same as
$$\frac{F_q-F_r}{r-q}\le\mu .$$
The lower charge is therefore at least as stable as the higher one exactly when $\mu$ is at or above the level
$$\varepsilon=\frac{F_q-F_r}{r-q}.$$
Its ground-configuration value is
$$\varepsilon^0=\frac{E^0_q-E^0_r}{r-q}.$$

## From one Boltzmann sum to the shift

Consider a single charge state with $N$ configurations, energies $E_i$, minimum $E^0$ and Boltzmann sum $Z=\sum_i e^{-E_i/kT}$. All terms are positive, and one of them is $e^{-E^0/kT}$, so
$$e^{-E^0/kT}\le Z .$$
Taking logarithms gives $-E^0/kT\le\log Z$. Multiplication by $-kT$, which is negative, turns this into $F\le E^0$.

In the other direction, $E_i\ge E^0$ makes every term at most $e^{-E^0/kT}$. Hence
$$Z\le N e^{-E^0/kT},\qquad \log Z\le \log N-\frac{E^0}{kT},$$
and therefore $F\ge E^0-kT\log N$. Together,
$$0\le E^0-F\le kT\log N .$$

Now let $\delta_q=E^0_q-F_q$ and $\delta_r=E^0_r-F_r$ be the amounts by which the two free energies lie below the ground energies. Then
$$\varepsilon-\varepsilon^0=\frac{(F_q-E^0_q)-(F_r-E^0_r)}{r-q}=\frac{\delta_r-\delta_q}{r-q}.$$
The two lowerings enter with opposite signs, so when both are positive they cancel at least in part. With $0\le\delta_q\le kT\log N_q$ and $0\le\delta_r\le kT\log N_r$ we get
$$-\frac{kT\log N_q}{r-q}\le\varepsilon-\varepsilon^0\le\frac{kT\log N_r}{r-q}.$$
Both $N_q$ and $N_r$ are at most $\max(N_q,N_r)$, and the logarithm is increasing. This gives the symmetric bound
$$|\varepsilon-\varepsilon^0|\le\frac{kT\log\max(N_q,N_r)}{r-q}.$$

The bound is reached when all $N_q$ configurations of charge $q$ have the same energy $a$ and charge $r$ has one configuration, of energy $b$. Then $F_q=a-kT\log N_q$ and $F_r=b$, so the shift is exactly $-kT\log N_q/(r-q)$, and $\max(N_q,1)=N_q$.

In the smallest case, $N_q=N_r=1$, the bound is zero and the level does not move at any temperature. For fixed energies and any finite counts, the bound is linear in $kT$, so $\varepsilon\to\varepsilon^0$ as $kT\to0$ from above.

## Three configurations against two

Let $q=0$, $r=1$ and $kT=0.025$ eV. Give the neutral state two configurations at $1.00$ eV and a third one higher by $kT\log 2\approx0.0173$ eV. Give the positive state one configuration at $0.40$ eV and another higher by $kT\log4\approx0.0347$ eV.

Relative to their ground terms, the Boltzmann sums are $1+1+\tfrac12=2.5$ and $1+\tfrac14=1.25$. The ground-configuration level is $0.60$ eV, and the shift is
$$kT\log1.25-kT\log2.5=-kT\log2\approx-0.0173\ \text{eV}.$$
The level thus lies at about $0.5827$ eV. The two-sided estimate allows shifts between $-kT\log3\approx-0.0275$ eV and $kT\log2\approx0.0173$ eV, and the symmetric bound is $0.0275$ eV.

## The Lean file

```lean
import Mathlib

open Filter Topology

namespace DefectLevelThermalShift

noncomputable section

variable {ι κ : Type*} [Fintype ι] [Nonempty ι] [Fintype κ] [Nonempty κ]

/-- The Boltzmann sum over the configurations of one charge state. -/
def boltzmannSum {ι : Type*} [Fintype ι] (kT : ℝ) (E : ι → ℝ) : ℝ :=
  ∑ i, Real.exp (-E i / kT)

/-- The configurational free energy `-kT log Z` of one charge state. -/
def freeEnergy {ι : Type*} [Fintype ι] (kT : ℝ) (E : ι → ℝ) : ℝ :=
  -kT * Real.log (boltzmannSum kT E)

/-- The energy of the lowest configuration of one charge state. -/
def groundEnergy {ι : Type*} [Fintype ι] [Nonempty ι] (E : ι → ℝ) : ℝ :=
  Finset.univ.inf' Finset.univ_nonempty E

/-- The formation energy of a defect of charge `q` and (free) energy `F` at Fermi level `μ`. -/
def formationEnergy (F q μ : ℝ) : ℝ := F + q * μ

/-- The transition level between charges `q` and `r` with (free) energies `Fq` and `Fr`. -/
def transitionLevel (q r Fq Fr : ℝ) : ℝ := (Fq - Fr) / (r - q)

/-- The lower charge `q` has the smaller or equal formation energy exactly when the Fermi level
is at or above the transition level. -/
theorem formationEnergy_le_iff {q r : ℝ} (hqr : q < r) (Fq Fr μ : ℝ) :
    formationEnergy Fq q μ ≤ formationEnergy Fr r μ ↔ transitionLevel q r Fq Fr ≤ μ := by
  have hd : 0 < r - q := sub_pos.2 hqr
  unfold formationEnergy transitionLevel
  rw [div_le_iff₀ hd]
  constructor <;> intro h <;> nlinarith

/-- The free energy of a charge state is at most its ground-configuration energy. -/
theorem freeEnergy_le_groundEnergy {kT : ℝ} (hT : 0 < kT) (E : ι → ℝ) :
    freeEnergy kT E ≤ groundEnergy E := by
  obtain ⟨i, _, hi⟩ := Finset.exists_mem_eq_inf' (Finset.univ_nonempty (α := ι)) E
  have hZ : 0 < boltzmannSum kT E :=
    Finset.sum_pos (fun j _ => Real.exp_pos _) Finset.univ_nonempty
  -- the ground configuration alone contributes no more than the whole sum
  have h1 : Real.exp (-E i / kT) ≤ boltzmannSum kT E :=
    Finset.single_le_sum (f := fun j => Real.exp (-E j / kT))
      (fun j _ => (Real.exp_pos _).le) (Finset.mem_univ i)
  have h2 : -E i / kT ≤ Real.log (boltzmannSum kT E) := (Real.le_log_iff_exp_le hZ).2 h1
  rw [div_le_iff₀ hT] at h2
  unfold freeEnergy groundEnergy
  rw [hi]
  linarith

/-- The free energy of a charge state with `N` configurations lies at most `kT log N` below its
ground-configuration energy. -/
theorem groundEnergy_sub_le_freeEnergy {kT : ℝ} (hT : 0 < kT) (E : ι → ℝ) :
    groundEnergy E - kT * Real.log (Fintype.card ι) ≤ freeEnergy kT E := by
  have hZ : 0 < boltzmannSum kT E :=
    Finset.sum_pos (fun j _ => Real.exp_pos _) Finset.univ_nonempty
  have hN : (Fintype.card ι : ℝ) ≠ 0 := Nat.cast_ne_zero.2 Fintype.card_ne_zero
  -- every Boltzmann factor is at most that of the ground configuration
  have h1 : boltzmannSum kT E ≤ (Fintype.card ι : ℝ) * Real.exp (-groundEnergy E / kT) := by
    calc boltzmannSum kT E ≤ ∑ _i : ι, Real.exp (-groundEnergy E / kT) := by
          refine Finset.sum_le_sum fun i _ => Real.exp_le_exp.2 ?_
          have hi : groundEnergy E ≤ E i := Finset.inf'_le E (Finset.mem_univ i)
          exact div_le_div_of_nonneg_right (neg_le_neg hi) hT.le
      _ = _ := by rw [Finset.sum_const, Finset.card_univ, nsmul_eq_mul]
  have h2 := Real.log_le_log hZ h1
  rw [Real.log_mul hN (Real.exp_ne_zero _), Real.log_exp] at h2
  have h3 := mul_le_mul_of_nonneg_left h2 hT.le
  have h4 : kT * (-groundEnergy E / kT) = -groundEnergy E := by field_simp
  rw [mul_add, h4] at h3
  unfold freeEnergy
  linarith

/-- The thermal shift of the level is at least `-kT log Nq / (r - q)` and at most `kT log Nr / (r -
q)`, where `Nq` and `Nr` are the numbers of configurations. -/
theorem thermal_shift_bounds {kT q r : ℝ} (hT : 0 < kT) (hqr : q < r)
    (Eq : ι → ℝ) (Er : κ → ℝ) :
    -(kT * Real.log (Fintype.card ι) / (r - q)) ≤
        transitionLevel q r (freeEnergy kT Eq) (freeEnergy kT Er)
          - transitionLevel q r (groundEnergy Eq) (groundEnergy Er) ∧
      transitionLevel q r (freeEnergy kT Eq) (freeEnergy kT Er)
          - transitionLevel q r (groundEnergy Eq) (groundEnergy Er) ≤
        kT * Real.log (Fintype.card κ) / (r - q) := by
  have hd : 0 < r - q := sub_pos.2 hqr
  have a1 := freeEnergy_le_groundEnergy hT Eq
  have a2 := groundEnergy_sub_le_freeEnergy hT Eq
  have b1 := freeEnergy_le_groundEnergy hT Er
  have b2 := groundEnergy_sub_le_freeEnergy hT Er
  unfold transitionLevel
  rw [← sub_div, ← neg_div]
  exact ⟨div_le_div_of_nonneg_right (by linarith) hd.le,
    div_le_div_of_nonneg_right (by linarith) hd.le⟩

/-- The transition level at temperature `T` differs from its ground-configuration value by at most
`kT log (max Nq Nr) / (r - q)`. -/
theorem abs_thermal_shift_le {kT q r : ℝ} (hT : 0 < kT) (hqr : q < r)
    (Eq : ι → ℝ) (Er : κ → ℝ) :
    |transitionLevel q r (freeEnergy kT Eq) (freeEnergy kT Er)
        - transitionLevel q r (groundEnergy Eq) (groundEnergy Er)| ≤
      kT * Real.log (max (Fintype.card ι) (Fintype.card κ) : ℕ) / (r - q) := by
  have hd : 0 < r - q := sub_pos.2 hqr
  obtain ⟨h1, h2⟩ := thermal_shift_bounds hT hqr Eq Er
  -- both one-sided bounds are relaxed to the larger number of configurations
  have mono : ∀ n : ℕ, 0 < n → n ≤ max (Fintype.card ι) (Fintype.card κ) →
      kT * Real.log n / (r - q) ≤
        kT * Real.log (max (Fintype.card ι) (Fintype.card κ) : ℕ) / (r - q) := by
    intro n hn hle
    exact div_le_div_of_nonneg_right (mul_le_mul_of_nonneg_left
      (Real.log_le_log (Nat.cast_pos.2 hn) (Nat.cast_le.2 hle)) hT.le) hd.le
  have h3 := mono _ (Fintype.card_pos (α := ι)) (le_max_left _ _)
  have h4 := mono _ (Fintype.card_pos (α := κ)) (le_max_right _ _)
  exact abs_le.2 ⟨by linarith, by linarith⟩

/-- For `N` degenerate configurations of energy `a` the free energy is `a - kT log N`. -/
theorem freeEnergy_degenerate {kT : ℝ} (hT : 0 < kT) (a : ℝ) :
    freeEnergy kT (fun _ : ι => a) = a - kT * Real.log (Fintype.card ι) := by
  have hN : (Fintype.card ι : ℝ) ≠ 0 := Nat.cast_ne_zero.2 Fintype.card_ne_zero
  have h4 : kT * (-a / kT) = -a := by field_simp
  unfold freeEnergy boltzmannSum
  rw [Finset.sum_const, Finset.card_univ, nsmul_eq_mul,
    Real.log_mul hN (Real.exp_ne_zero _), Real.log_exp]
  linear_combination -h4

/-- The bound is attained when all configurations of charge `q` are degenerate and charge `r` has
a single configuration. -/
theorem abs_thermal_shift_sharp {kT q r : ℝ} (hT : 0 < kT) (hqr : q < r) (a b : ℝ) :
    |transitionLevel q r (freeEnergy kT (fun _ : ι => a)) (freeEnergy kT (fun _ : Unit => b))
        - transitionLevel q r (groundEnergy (fun _ : ι => a)) (groundEnergy (fun _ : Unit => b))| =
      kT * Real.log (max (Fintype.card ι) (Fintype.card Unit) : ℕ) / (r - q) := by
  have hd : 0 < r - q := sub_pos.2 hqr
  have ga : groundEnergy (fun _ : ι => a) = a := Finset.inf'_const _ a
  have gb : groundEnergy (fun _ : Unit => b) = b := Finset.inf'_const _ b
  have hmax : max (Fintype.card ι) (Fintype.card Unit) = Fintype.card ι :=
    max_eq_left (by rw [Fintype.card_unit]; exact Fintype.card_pos)
  rw [hmax, ga, gb, freeEnergy_degenerate hT, freeEnergy_degenerate hT, Fintype.card_unit,
    Nat.cast_one, Real.log_one]
  have h : transitionLevel q r (a - kT * Real.log (Fintype.card ι)) (b - kT * 0)
      - transitionLevel q r a b = -(kT * Real.log (Fintype.card ι) / (r - q)) := by
    unfold transitionLevel
    ring
  rw [h, abs_neg, abs_of_nonneg]
  exact div_nonneg (mul_nonneg hT.le (Real.log_natCast_nonneg _)) hd.le

/-- As the temperature tends to zero from above, the transition level tends to its
ground-configuration value. -/
theorem transitionLevel_tendsto_ground {q r : ℝ} (hqr : q < r) (Eq : ι → ℝ) (Er : κ → ℝ) :
    Tendsto (fun kT => transitionLevel q r (freeEnergy kT Eq) (freeEnergy kT Er))
      (𝓝[>] 0) (𝓝 (transitionLevel q r (groundEnergy Eq) (groundEnergy Er))) := by
  rw [tendsto_iff_norm_sub_tendsto_zero]
  have hc : Continuous (fun t : ℝ =>
      t * Real.log (max (Fintype.card ι) (Fintype.card κ) : ℕ) / (r - q)) :=
    (continuous_id.mul continuous_const).div_const _
  -- the shift is squeezed by a bound linear in the temperature
  refine squeeze_zero' (Eventually.of_forall fun t => norm_nonneg _) ?_
    ((hc.tendsto' 0 0 (by simp)).mono_left nhdsWithin_le_nhds)
  filter_upwards [self_mem_nhdsWithin] with t ht
  rw [Real.norm_eq_abs]
  exact abs_thermal_shift_le ht hqr Eq Er

end

end DefectLevelThermalShift
```

```lean
#print axioms DefectLevelThermalShift.formationEnergy_le_iff
#print axioms DefectLevelThermalShift.abs_thermal_shift_le
#print axioms DefectLevelThermalShift.abs_thermal_shift_sharp
#print axioms DefectLevelThermalShift.transitionLevel_tendsto_ground
```

```
'DefectLevelThermalShift.formationEnergy_le_iff' depends on axioms: [propext, Classical.choice, Quot.sound]
'DefectLevelThermalShift.abs_thermal_shift_le' depends on axioms: [propext, Classical.choice, Quot.sound]
'DefectLevelThermalShift.abs_thermal_shift_sharp' depends on axioms: [propext, Classical.choice, Quot.sound]
'DefectLevelThermalShift.transitionLevel_tendsto_ground' depends on axioms: [propext, Classical.choice, Quot.sound]
```

## What the theorems say about the defect

The types `ι` and `κ` label the configurations of charges $q$ and $r$. They are finite and non-empty, and their cardinalities `Fintype.card ι` and `Fintype.card κ` are $N_q$ and $N_r$. The functions `Eq` and `Er` assign an arbitrary real energy to each label. Degenerate configurations count separately, so symmetry-equivalent orientations or spin states contribute to $N$ if they are listed as labels.

The definitions `boltzmannSum`, `freeEnergy` and `groundEnergy` are $Z$, $F$ and $E^0$. Thermal energy is one real variable `kT`, with no separate Boltzmann constant. The charges are real numbers, which includes the integer charges of actual defects. The hypothesis `hT` says that the temperature is positive, and `hqr` says that $q$ is the lower charge.

`formationEnergy_le_iff` ties `transitionLevel` to its physical meaning: charge $q$ has the smaller or equal formation energy exactly when the Fermi level is at or above the quotient. It holds for any two real energies, so it applies to free energies and ground energies alike.

`thermal_shift_bounds` is the two-sided estimate, and `abs_thermal_shift_le` is the bound asked for. In the latter, the maximum is taken between natural numbers and then converted to a real number inside the logarithm. `abs_thermal_shift_sharp` states equality for the degenerate family above, with `Unit`, the type with one element, as the configurations of charge $r$. It does not state equality for every pair of counts.

`transitionLevel_tendsto_ground` is the low-temperature limit. The filter `𝓝[>] 0` lets `kT` approach zero through positive values only, so whatever the formula gives at `kT = 0` plays no role.

For electronic-structure work, this limits the error made by computing a level from the lowest relaxed structure of each charge state, within a model that has finitely many configurations with fixed energies. Continuous vibrational degrees of freedom and temperature-dependent energies are not part of that model. Nor are errors in the energies themselves, or in the search for the lowest structure. The Fermi level is a free parameter here and is not determined from charge neutrality.

## How the proof follows the derivation

`formationEnergy_le_iff` clears the positive denominator $r-q$ with `div_le_iff₀`; `nlinarith` then proves each direction of the remaining equivalence.

`freeEnergy_le_groundEnergy` is the step $F\le E^0$. It first obtains a configuration `i` at which the minimum is attained. `Finset.single_le_sum` says that its Boltzmann factor is at most the whole sum, and `Real.le_log_iff_exp_le` takes the logarithm. Clearing the division by `kT` and a final `linarith` give the inequality for $F$.

`groundEnergy_sub_le_freeEnergy` is the step $E^0-kT\log N\le F$. The `calc` block compares the sum term by term with a constant sum, which equals $Ne^{-E^0/kT}$. The proof then takes logarithms, splits the logarithm of the product, and multiplies by `kT`.

`thermal_shift_bounds` collects these two inequalities for each charge state, four in all. After `unfold transitionLevel`, the rewrite with `sub_div` puts the difference of levels over the common denominator $r-q$. What is left is a comparison of numerators, which `linarith` settles from the four inequalities. This is the estimate of $\delta_r-\delta_q$ made above.

In `abs_thermal_shift_le`, the local statement `mono` says that replacing a positive count by the maximum of the two counts, which is at least as large, never lowers the bound. It is applied once to $N_q$ and once to $N_r$, and `abs_le` joins the two one-sided bounds into one on the absolute value.

`freeEnergy_degenerate` evaluates the free energy of $N$ equal energies as $a-kT\log N$. `abs_thermal_shift_sharp` uses it for both charge states, with $\log1=0$ for the single configuration. It identifies the shift as $-kT\log N_q/(r-q)$ and removes the sign, since $\log N_q\ge0$.

The limit is a squeeze argument. The distance between the two levels is non-negative and, for positive `kT`, at most the bound just proved. That bound is continuous in `kT` and vanishes at zero, so `squeeze_zero'` forces the distance to zero as well.
